import Mathlib

/-!
# Random-path weights and a stationary density for a kink in a Si-Ge alloy

A kink on a dislocation in a random Si-Ge alloy moves in a potential modelled as a Gaussian random path along the line, with independent increments of variance 2σ per unit length. The first two theorems concern this path without a mean force. A stretch of length L carries the weight exp(−pL) with p > 0. Energies are scaled by √(p/σ): z = W√(p/σ) for a barrier height W, and ep = ε√(p/σ) for a small energy ε.

The third theorem concerns overdamped motion under a mean force F₀, with diffusion coefficient D and units kT for energy, ℓ = (kT)²/σ for length and ℓ²/D for time. Here nu = F₀kT/σ, and q is the Laplace variable of the first arrival time T at a point further right. With φ(y) the thermal average of exp(−qT) from starting position y, w = ln(φ′/φ), where φ′ = dφ/dy.
-/

open Real

namespace RandomPathWeightsAndAStationary

/-- For a path starting ep above a minimum, the weight for reaching height z above the minimum before returning to it is sinh ep / sinh z. The slope of this weight in ep at ep = 0, multiplied by z, is z / sinh z. -/
theorem rise_before_return_weight_slope (z : ℝ) (hz : 0 < z) :
    deriv (fun ep ↦ sinh ep / sinh z) 0 * z = z / sinh z := by
  have hder : HasDerivAt (fun ep ↦ sinh ep / sinh z) _ 0 :=
    (hasDerivAt_id' _).sinh.div_const (sinh z)
  rw [hder.deriv]
  simp
  ring

/-- The weight for a path to rise by ep before it falls to z below its starting value is sinh z / sinh(z + ep). At ep = 0 this weight decreases with ep at the rate cosh z / sinh z. -/
theorem gain_before_fall_weight_loss_rate (z : ℝ) (hz : 0 < z) (hne : sinh (z + 0) ≠ 0) :
    deriv (fun ep ↦ (-sinh z) / sinh (z + ep)) 0 = cosh z / sinh z := by
  have hder : HasDerivAt (fun ep ↦ (-sinh z) / sinh (z + ep)) _ 0 :=
    (hasDerivAt_const _ (-sinh z)).fun_div ((hasDerivAt_id' _).const_add z).sinh (by positivity)
  rw [hder.deriv]
  field_simp
  ring

/-- For w > 0, the derivative with respect to w of the unnormalised stationary density exp(−q e^(−w) − nu w − e^w) equals the drift q e^(−w) − nu − e^w times that density. -/
theorem stationary_density_deriv_eq_drift_mul_density (q w nu : ℝ) (hq : 0 < q) (hw : 0 < w) (hnu : 0 < nu) :
    deriv (fun w ↦ exp ((-q) * exp (-w) - nu * w - exp w)) w = (q * exp (-w) - nu - exp w) * exp ((-q) * exp (-w) - nu * w - exp w) := by
  have hder : HasDerivAt (fun w ↦ exp ((-q) * exp (-w) - nu * w - exp w)) _ w :=
    ((((hasDerivAt_id' _).fun_neg.exp.const_mul (-q)).fun_sub ((hasDerivAt_id' _).const_mul nu)).fun_sub (hasDerivAt_id' _).exp).exp
  rw [hder.deriv]
  ring

end RandomPathWeightsAndAStationary
